import Mathlib

/-!
# Programming of a cylindrical charge-storage memory cell

A cylindrical memory cell stores electrons on a thin sheet between a channel and a coaxial gate. The gate voltage is constant during programming, and all injected electrons stay on the sheet.

Si1 and So1 are the integrals of dr/(ε r) from channel to sheet and from sheet to gate, with r the radius and ε the permittivity. Thus 1/Si1 and 1/So1 are the capacitances of the two sections per unit length and per radian.

The injected current density is As x² exp(−Bs/x), where x is the field at the channel surface and As and Bs are positive constants.

Vs is the gate voltage relative to the channel, less the flat-band voltage, and bs is Bs divided by the initial field. Ls is ln(1 + t/t₀), with t the time and t₀ = εₜ (Si1 + So1) exp(bs)/(As Bs So1), where εₜ is the tunnel-layer permittivity. The threshold shift is Vs Ls/(bs + Ls).
-/

open Real

namespace ProgrammingOfACylindricalChargeStorage

/-- The channel-side section's share of the sum of the two section capacitances equals So1/(Si1 + So1). -/
theorem channel_side_capacitance_share (Si1 So1 : ℝ) (hSi1 : 0 < Si1) (hSo1 : 0 < So1) :
    1 / Si1 / (1 / Si1 + 1 / So1) = So1 / (Si1 + So1) := by
  field_simp
  ring

/-- The derivative of the injected current density with respect to the field at the channel surface is As (2x + Bs) exp(−Bs/x). -/
theorem deriv_current_density_wrt_field (x As Bs : ℝ) (hx : 0 < x) (hAs : 0 < As) (hBs : 0 < Bs) :
    deriv (fun x ↦ As * x ^ 2 * exp ((-Bs) / x)) x = As * (2 * x + Bs) * exp ((-Bs) / x) := by
  have hder : HasDerivAt (fun x ↦ As * x ^ 2 * exp ((-Bs) / x)) _ x :=
    (((hasDerivAt_id' _).fun_pow 2).const_mul As).fun_mul ((hasDerivAt_const _ (-Bs)).fun_div (hasDerivAt_id' _) (by positivity)).exp
  rw [hder.deriv]
  field_simp
  ring

/-- The derivative of the threshold shift Vs Ls/(bs + Ls) with respect to the logarithmic time variable Ls is Vs bs/(bs + Ls)². -/
theorem deriv_threshold_shift_wrt_log_time (Vs bs Ls : ℝ) (hVs : 0 < Vs) (hbs : 0 < bs) (hLs : 0 < Ls) :
    deriv (fun Ls ↦ Vs * Ls / (bs + Ls)) Ls = Vs * bs / (bs + Ls) ^ 2 := by
  have hder : HasDerivAt (fun Ls ↦ Vs * Ls / (bs + Ls)) _ Ls :=
    ((hasDerivAt_id' _).const_mul Vs).fun_div ((hasDerivAt_id' _).const_add bs) (by positivity)
  rw [hder.deriv]
  ring

end ProgrammingOfACylindricalChargeStorage
